import Mathlib

/-!
# Prebias and the thermal cone in a one-mode model of a spin-transfer write

A magnetic free layer is modelled as a macrospin with one linearized precession mode and white thermal noise. It equilibrates at a prebias current i₀ < 1, then the current steps to the write value i > 1, both in units of the critical current. During the write, the mean squared tilt obeys d⟨θ²⟩/dt = 2(i − 1)⟨θ²⟩ + 2/Δ.

In the theorems p = i − 1, q = 1 − i₀, and D = Δ is the thermal stability factor; thus 1 + p = i, 1 − q = i₀ and p + q = i − i₀. The variable t is time since the step, in units of the zero-current tilt decay time. The initial mean squared tilt is s, with equilibrium value 1/(Dq). The constant b = 1/(Dp) represents noise during the pulse, and R is the factor by which the prebias multiplies s + b.
-/

open Real

namespace PrebiasAndTheThermalConeIn

/-- For t > 0, the function ⟨θ²⟩ = (s + b) exp(2pt) − b, with b = 1/(Dp), satisfies d⟨θ²⟩/dt = 2p⟨θ²⟩ + 2/D. -/
theorem mean_squared_tilt_solves_growth_equation (p D s t : ℝ) (hp : 0 < p) (hD : 0 < D) (hs : 0 < s) (ht : 0 < t) :
    deriv (fun t ↦ (s + 1 / (D * p)) * exp (2 * p * t) - 1 / (D * p)) t = 2 * p * ((s + 1 / (D * p)) * exp (2 * p * t) - 1 / (D * p)) + 2 / D := by
  have hder : HasDerivAt (fun t ↦ (s + 1 / (D * p)) * exp (2 * p * t) - 1 / (D * p)) _ t :=
    (((hasDerivAt_id' _).const_mul (2 * p)).exp.const_mul (s + 1 / (D * p))).sub_const (1 / (D * p))
  rw [hder.deriv]
  field_simp
  ring

/-- With the equilibrium value s = 1/(Dq), the prebias factor R = (s + b)/(1/D + b) equals (i − i₀)/[i(1 − i₀)], which does not contain the thermal stability factor. -/
theorem prebias_factor_closed_form (p q D : ℝ) (hp : 0 < p) (hq : 0 < q) (hD : 0 < D) :
    (1 / (D * q) + 1 / (D * p)) / (1 / D + 1 / (D * p)) = (1 + p - (1 - q)) / ((1 + p) * q) := by
  field_simp
  ring

/-- The prebias factor R = (i − i₀)/[i(1 − i₀)] satisfies R − 1 = i₀(i − 1)/[i(1 − i₀)]. -/
theorem prebias_factor_minus_one (p q : ℝ) (hp : 0 < p) (hq : 0 < q) :
    (p + q) / ((1 + p) * q) - 1 = (1 - q) * p / ((1 + p) * q) := by
  field_simp
  ring

/-- The prebias factor R = (i − i₀)/[i(1 − i₀)] is the sum of the inverse write current 1/i and the term (i − 1)/[i(1 − i₀)]. -/
theorem prebias_factor_eq_inverse_write_current_plus_remainder (p q : ℝ) (hp : 0 < p) (hq : 0 < q) :
    (p + q) / ((1 + p) * q) = 1 / (1 + p) + p / ((1 + p) * q) := by
  field_simp
  ring

end PrebiasAndTheThermalConeIn
